import Mathlib

/-!
# Pressure dependence of vacancy and self-interstitial concentrations in silicon

A silicon crystal with a fixed number of atoms is under hydrostatic pressure p at constant temperature. Its neutral, dilute vacancies and self-interstitials are in equilibrium with the surface. The perfect crystal has the constant isothermal bulk modulus Bm, the volume per site Om at zero pressure, and the Gibbs energy per site g0 at zero pressure. At a fixed number of lattice sites and zero pressure, making a vacancy changes the Gibbs energy by a1 (the removed atom no longer counted), and adding an interstitial atom changes it by a2, both without configurational terms. The relaxation volumes rV (vacancy) and rI (interstitial) do not depend on pressure. thV and thI are the numbers of equivalent internal states of a vacancy and an interstitial, z is the number of interstitial positions per lattice site, and tau is kT. All these quantities are taken as positive, including the relaxation volumes.
-/

open Real

namespace PressureDependenceOfVacancyAndSelf

/-- The pressure derivative of the perfect crystal's Gibbs energy per site, g0 + Om·Bm·(1 − exp(−p/Bm)), is the volume per site at pressure p, Om·exp(−p/Bm). -/
theorem deriv_gibbs_energy_per_site_eq_atomic_volume (p Om Bm g0 : ℝ) (hp : 0 < p) (hOm : 0 < Om) (hBm : 0 < Bm) (hg0 : 0 < g0) :
    deriv (fun p ↦ g0 + Om * Bm * (1 - exp ((-p) / Bm))) p = Om * exp ((-p) / Bm) := by
  have hder : HasDerivAt (fun p ↦ g0 + Om * Bm * (1 - exp ((-p) / Bm))) _ p :=
    ((((hasDerivAt_id' _).fun_neg.div_const Bm).exp.const_sub 1).const_mul (Om * Bm)).const_add g0
  rw [hder.deriv]
  field_simp

/-- The logarithm of the equilibrium number of vacancies per site has the pressure derivative −(Ω + rV)/kT, where Ω = Om·exp(−p/Bm) is the volume per site at pressure p. -/
theorem deriv_log_vacancy_fraction (tau thV p Om Bm g0 a1 rV : ℝ) (htau : 0 < tau) (hthV : 0 < thV) (hp : 0 < p)
    (hOm : 0 < Om) (hBm : 0 < Bm) (hg0 : 0 < g0) (ha1 : 0 < a1) (hrV : 0 < rV) :
    deriv (fun p ↦ log (thV * exp ((-(a1 + rV * p + (g0 + Om * Bm * (1 - exp ((-p) / Bm))))) / tau))) p = (-(Om * exp ((-p) / Bm) + rV)) / tau := by
  have hder : HasDerivAt (fun p ↦ log (thV * exp ((-(a1 + rV * p + (g0 + Om * Bm * (1 - exp ((-p) / Bm))))) / tau))) _ p :=
    ((((((hasDerivAt_id' _).const_mul rV).const_add a1).fun_add (((((hasDerivAt_id' _).fun_neg.div_const Bm).exp.const_sub 1).const_mul (Om * Bm)).const_add g0)).fun_neg.div_const tau).exp.const_mul thV).log (by positivity)
  rw [hder.deriv]
  field_simp
  ring

/-- The logarithm of the equilibrium number of self-interstitials per site has the pressure derivative −(−Ω + rI)/kT, where Ω = Om·exp(−p/Bm) is the volume per site at pressure p. -/
theorem deriv_log_interstitial_fraction (z tau thI p Om Bm g0 a2 rI : ℝ) (hz : 0 < z) (htau : 0 < tau) (hthI : 0 < thI)
    (hp : 0 < p) (hOm : 0 < Om) (hBm : 0 < Bm) (hg0 : 0 < g0) (ha2 : 0 < a2) (hrI : 0 < rI) :
    deriv (fun p ↦ log (z * thI * exp ((-(a2 + rI * p - (g0 + Om * Bm * (1 - exp ((-p) / Bm))))) / tau))) p = (-((-Om) * exp ((-p) / Bm) + rI)) / tau := by
  have hder : HasDerivAt (fun p ↦ log (z * thI * exp ((-(a2 + rI * p - (g0 + Om * Bm * (1 - exp ((-p) / Bm))))) / tau))) _ p :=
    ((((((hasDerivAt_id' _).const_mul rI).const_add a2).fun_sub (((((hasDerivAt_id' _).fun_neg.div_const Bm).exp.const_sub 1).const_mul (Om * Bm)).const_add g0)).fun_neg.div_const tau).exp.const_mul (z * thI)).log (by positivity)
  rw [hder.deriv]
  field_simp
  ring

end PressureDependenceOfVacancyAndSelf
